import Mathlib

/-!
# Tikhonov inversion for a distribution of relaxation times

The distribution of relaxation times γ(s), with s = ln(τ/τ₀) and τ₀ = 1 s, is sought from the impedance data b = −Im Z, taken as a function of y = −ln(ωτ₀). The data are the convolution of γ with (1/2) sech. Linear Tikhonov inversion minimises the squared misfit plus lam times ∫γ² ds, separately at each wavenumber k.

At one k, Hk = (π/2) sech(πk/2) is the Fourier transform of the kernel, Bk that of the data, here real and positive, and Gk a real trial value for that of γ. For the mean square error, the true γ is a single relaxation of resistance Rs, and the noise in the data has a Fourier transform of zero mean and mean square magnitude nu².
-/

open Real

namespace TikhonovInversionForADistributionOf

/-- At one wavenumber, the derivative of the squared misfit plus penalty with respect to the trial value Gk is zero at Gk = Hk·Bk/(Hk² + lam). -/
theorem tikhonov_functional_stationary_at_regularised_solution (lam Hk Bk : ℝ) (hlam : 0 < lam) (hHk : 0 < Hk) (hBk : 0 < Bk) :
    deriv (fun Gk ↦ (Hk * Gk - Bk) ^ 2 + lam * Gk ^ 2) (Hk * Bk / (Hk ^ 2 + lam)) = 0 := by
  have hder : HasDerivAt (fun Gk ↦ (Hk * Gk - Bk) ^ 2 + lam * Gk ^ 2) _ (Hk * Bk / (Hk ^ 2 + lam)) :=
    ((((hasDerivAt_id' _).const_mul Hk).sub_const Bk).fun_pow 2).fun_add (((hasDerivAt_id' _).fun_pow 2).const_mul lam)
  rw [hder.deriv]
  field_simp
  ring

/-- The mean square error at one wavenumber, (lam²·Rs² + Hk²·nu²)/(Hk² + lam)², has the derivative 2·Hk²·(lam·Rs² − nu²)/(Hk² + lam)³ with respect to the regularisation parameter lam. -/
theorem deriv_mean_square_error_wrt_regularisation_parameter (lam Hk nu Rs : ℝ) (hlam : 0 < lam) (hHk : 0 < Hk) (hnu : 0 < nu) (hRs : 0 < Rs) :
    deriv (fun lam ↦ (lam ^ 2 * Rs ^ 2 + Hk ^ 2 * nu ^ 2) / (Hk ^ 2 + lam) ^ 2) lam = 2 * Hk ^ 2 * (lam * Rs ^ 2 - nu ^ 2) / (Hk ^ 2 + lam) ^ 3 := by
  have hder : HasDerivAt (fun lam ↦ (lam ^ 2 * Rs ^ 2 + Hk ^ 2 * nu ^ 2) / (Hk ^ 2 + lam) ^ 2) _ lam :=
    ((((hasDerivAt_id' _).fun_pow 2).mul_const (Rs ^ 2)).add_const (Hk ^ 2 * nu ^ 2)).fun_div (((hasDerivAt_id' _).const_add (Hk ^ 2)).fun_pow 2) (by positivity)
  rw [hder.deriv]
  field_simp
  ring

end TikhonovInversionForADistributionOf
